import Mathlib

/-!
# Steady-state occupation and net recombination rate of a single interface trap

An interface trap under the gate of a gated diode holds zero or one electron and exchanges carriers with both bands. Boltzmann statistics hold, electrons and holes share the capture coefficient σv_th, and the emission coefficients keep their equilibrium values under bias.

nS and pS are the electron and hole densities at the surface, and f is the probability that the trap is occupied. For a trap at energy E, n1 = nᵢ·exp((E − Eᵢ)/kT) and p1 = nᵢ·exp((Eᵢ − E)/kT) are the electron and hole emission coefficients divided by σv_th, with nᵢ the intrinsic density and Eᵢ the intrinsic level. The theorems use only that nS, pS, n1 and p1 are positive.

Divided by σv_th, the net capture rate (capture minus emission) is nS·(1 − f) − n1·f for electrons and pS·f − p1·(1 − f) for holes. Steady state requires the two to be equal.
-/

open Real

namespace SteadyStateOccupationAndNetRecombination

/-- At the occupation f = (nS + p1)/(nS + pS + n1 + p1), the trap's net electron capture rate equals its net hole capture rate, so the steady-state condition holds. -/
theorem occupation_balances_electron_and_hole_capture (nS pS n1 p1 f : ℝ) (hnS : 0 < nS) (hpS : 0 < pS) (hn1 : 0 < n1) (hp1 : 0 < p1)
    (ef : f = (nS + p1) / (nS + pS + n1 + p1)) :
    nS * (1 - f) - n1 * f = pS * f - p1 * (1 - f) := by
  subst ef
  field_simp
  ring

/-- At the steady-state occupation f = (nS + p1)/(nS + pS + n1 + p1), the trap's net electron capture rate, divided by the capture coefficient, equals (nS·pS − n1·p1)/(nS + pS + n1 + p1). -/
theorem net_electron_capture_rate_at_steady_state_occupation (nS pS n1 p1 f : ℝ) (hnS : 0 < nS) (hpS : 0 < pS) (hn1 : 0 < n1) (hp1 : 0 < p1)
    (ef : f = (nS + p1) / (nS + pS + n1 + p1)) :
    nS * (1 - f) - n1 * f = (nS * pS - n1 * p1) / (nS + pS + n1 + p1) := by
  subst ef
  field_simp
  ring

end SteadyStateOccupationAndNetRecombination
